import Mathlib

/-!
# Ratio of p to s effective thickness in attenuated total reflection

A plane wave in a lossless medium of refractive index n₁ is totally reflected at the plane boundary of a weakly absorbing half-space whose index has the real part n₂ < n₁. The effective thickness is the path through the bulk absorber that gives the same first-order loss of intensity as one reflection. The ratio of its value in p polarization to that in s polarization is taken as (2 sin² th − u)/D, with D = (1 + u) sin² th − u. Here th is the angle of incidence, measured from the normal, and u = (n₂/n₁)² is the squared index ratio. The variable x stands for sin² th; it is u at the critical angle and 1 at grazing incidence.
-/

open Real

namespace RatioOfPToSEffective

/-- The ratio of the p to the s effective thickness, minus 2, equals u(1 − 2 sin² th)/D. -/
theorem thickness_ratio_sub_two (th u D : ℝ) (hth : 0 < th) (hu : 0 < u) (hne : D ≠ 0)
    (eD : D = (1 + u) * (sin th) ^ 2 - u) :
    (2 * (sin th) ^ 2 - u) / D - 2 = u * (1 - 2 * (sin th) ^ 2) / D := by
  subst eD
  grind

/-- The derivative of the thickness ratio with respect to x, the squared sine of the angle of incidence, is −u(1 − u)/((1 + u)x − u)². -/
theorem deriv_thickness_ratio_wrt_sin_sq (u x : ℝ) (hu : 0 < u) (hx : 0 < x) (hne : (1 + u) * x - u ≠ 0)
    (hne1 : ((1 + u) * x - u) ^ 2 ≠ 0) :
    deriv (fun x ↦ (2 * x - u) / ((1 + u) * x - u)) x = (-u) * (1 - u) / ((1 + u) * x - u) ^ 2 := by
  have hder : HasDerivAt (fun x ↦ (2 * x - u) / ((1 + u) * x - u)) _ x :=
    (((hasDerivAt_id' _).const_mul 2).sub_const u).fun_div (((hasDerivAt_id' _).const_mul (1 + u)).sub_const u) hne
  rw [hder.deriv]
  ring

/-- At x = u, the critical angle, the formula for the thickness ratio takes the value 1/u. -/
theorem thickness_ratio_formula_at_critical_angle (u : ℝ) (hu : 0 < u) (hne : (1 + u) * u - u ≠ 0) :
    (2 * u - u) / ((1 + u) * u - u) = 1 / u := by
  grind

/-- At x = 1, grazing incidence, the formula for the thickness ratio takes the value 2 − u. -/
theorem thickness_ratio_formula_at_grazing_incidence (u : ℝ) (hu : 0 < u) (hne : (1 + u) * 1 - u ≠ 0) :
    (2 * 1 - u) / ((1 + u) * 1 - u) = 2 - u := by
  ring

end RatioOfPToSEffective
